import Mathlib

/-!
# Linear Jahn-Teller coupling of an orbital doublet: energies and distortion

The excited orbital doublet of an NV centre in diamond is coupled linearly to one pair of distortion coordinates, with a harmonic restoring energy. Spin-orbit and spin-spin terms are left out, and the nuclei are fixed at each geometry. The size of the distortion is r, the square root of the sum of the squared radial displacements of the three carbon atoms next to the vacancy; these displacements add up to zero. Measured from the degenerate pair at r = 0, the lower energy sheet is k·r²/2 − f·r and the upper one is k·r²/2 + f·r. Here f > 0 is the linear coupling constant and k > 0 is the stiffness.

The last theorem concerns an octahedral site with six bonds. There, r is the square root of the sum of the six squared changes in bond length.
-/

open Real

namespace LinearJahnTellerCouplingOfAn

/-- The derivative of the lower energy sheet with respect to r is zero at the distortion r = f/k. -/
theorem lower_sheet_slope_zero_at_f_div_k (f k : ℝ) (hf : 0 < f) (hk : 0 < k) :
    deriv (fun r ↦ k * r ^ 2 / 2 - f * r) (f / k) = 0 := by
  have hder : HasDerivAt (fun r ↦ k * r ^ 2 / 2 - f * r) _ (f / k) :=
    ((((hasDerivAt_id' _).fun_pow 2).const_mul k).div_const 2).fun_sub ((hasDerivAt_id' _).const_mul f)
  rw [hder.deriv]
  grind

/-- At the distortion r = f/k, the energy of the lower sheet is −f²/(2k). -/
theorem lower_sheet_energy_at_f_div_k (f k : ℝ) (hf : 0 < f) (hk : 0 < k) :
    k * (f / k) ^ 2 / 2 - f * (f / k) = (-f ^ 2) / (2 * k) := by
  field_simp
  ring

/-- At the distortion r = f/k, the energy of the upper sheet is 3f²/(2k). -/
theorem upper_sheet_energy_at_f_div_k (f k : ℝ) (hf : 0 < f) (hk : 0 < k) :
    k * (f / k) ^ 2 / 2 + f * (f / k) = 3 * f ^ 2 / (2 * k) := by
  field_simp
  ring

/-- If two axial bonds of an octahedral site change in length by r/√3 and four equatorial bonds by r/(2√3) in magnitude, the squares of the six changes add up to r². -/
theorem octahedral_squared_bond_changes_sum (r : ℝ) (hr : 0 < r) :
    2 * (r / √3) ^ 2 + 4 * (r / (2 * √3)) ^ 2 = r ^ 2 := by
  field_simp
  rw [Real.sq_sqrt (by positivity)]
  ring

end LinearJahnTellerCouplingOfAn
